import Mathlib

/-!
# Algebraic steps toward the Sommerfeld fine-structure formula

A spinless electron of rest mass ms moves relativistically, without radiating, on a bound orbit around a fixed point nucleus of charge Ze. At distance rr its potential energy is −kap/rr, where kap = Ze²/(4πε₀); uu = 1/rr. With cs the speed of light, En the energy including rest energy, Lz the angular momentum and pᵣ the radial momentum,

(En + kap/rr)² = ms²cs⁴ + cs²(pᵣ² + Lz²/rr²).

Define As = ms²cs² − En²/cs², Bs = En·kap/cs² and Cs = Lz² − kap²/cs², all positive for such orbits. The eccentricity is ec = √(1 − As·Cs/Bs²), and the turning radii are r₁ = (Bs/As)(1 − ec) and r₂ = (Bs/As)(1 + ec).

Substituting rr = (Bs/As)(1 − ec·cos θ) splits the radial action ∮pᵣ drr into two terms. One contains the auxiliary integral ∫dθ/(1 − ec·cos θ), evaluated using tt = tan(θ/2).
-/

open Real

namespace AlgebraicStepsTowardTheSommerfeldFine

/-- The expression for pᵣ² given by the relativistic energy–momentum relation, (En + kap/rr)²/cs² − ms²cs² − Lz²/rr², equals −As + 2Bs/rr − Cs/rr², with As, Bs and Cs written out. -/
theorem radial_momentum_squared_in_powers_of_inverse_radius (En kap rr Lz ms cs : ℝ) (hEn : 0 < En) (hkap : 0 < kap) (hrr : 0 < rr) (hLz : 0 < Lz)
    (hms : 0 < ms) (hcs : 0 < cs) :
    (En + kap / rr) ^ 2 / cs ^ 2 - ms ^ 2 * cs ^ 2 - Lz ^ 2 / rr ^ 2 = (-(ms ^ 2 * cs ^ 2 - En ^ 2 / cs ^ 2)) + 2 * (En * kap / cs ^ 2) / rr - (Lz ^ 2 - kap ^ 2 / cs ^ 2) / rr ^ 2 := by
  ring

/-- The quadratic rr²pᵣ² = −As·rr² + 2Bs·rr − Cs, with Cs written as Bs²(1 − ec²)/As, factors as As(rr − r₁)(r₂ − rr). -/
theorem radial_quadratic_factors_at_turning_radii (rr As Bs ec : ℝ) (hrr : 0 < rr) (hAs : 0 < As) (hBs : 0 < Bs) (hec : 0 < ec) :
    (-As) * rr ^ 2 + 2 * Bs * rr - Bs ^ 2 * (1 - ec ^ 2) / As = As * (rr - Bs / As * (1 - ec)) * (Bs / As * (1 + ec) - rr) := by
  field_simp
  ring

/-- Completing the square in the inverse radius uu turns pᵣ² = −As + 2Bs·uu − Cs·uu² into Cs[Bs²ec²/Cs² − (uu − Bs/Cs)²], with ec² written as 1 − As·Cs/Bs². -/
theorem radial_momentum_squared_completed_square_in_inverse_radius (As Bs Cs uu : ℝ) (hAs : 0 < As) (hBs : 0 < Bs) (hCs : 0 < Cs) (huu : 0 < uu) :
    (-As) + 2 * Bs * uu - Cs * uu ^ 2 = Cs * (Bs ^ 2 * (1 - As * Cs / Bs ^ 2) / Cs ^ 2 - (uu - Bs / Cs) ^ 2) := by
  field_simp
  ring

/-- With dθ/dtt written as 2/(1 + tt²) and cos θ as (1 − tt²)/(1 + tt²), the auxiliary integrand (dθ/dtt)/(1 − ec·cos θ) equals 2/(1 − ec + (1 + ec)tt²), for positive tt and ec and nonzero denominators. -/
theorem auxiliary_integrand_in_half_angle_variable (tt ec : ℝ) (htt : 0 < tt) (hec : 0 < ec)
    (hne : 1 - ec * (1 - tt ^ 2) / (1 + tt ^ 2) ≠ 0) (hne1 : 1 - ec + (1 + ec) * tt ^ 2 ≠ 0) :
    2 / (1 + tt ^ 2) / (1 - ec * (1 - tt ^ 2) / (1 + tt ^ 2)) = 2 / (1 - ec + (1 + ec) * tt ^ 2) := by
  field_simp
  ring

end AlgebraicStepsTowardTheSommerfeldFine
